import Mathlib

/-!
# Direction sums and a pair-term identity for the {110} shell of a bcc metal

In a monovalent bcc metal with a weak lattice potential, the twelve shortest reciprocal lattice vectors, of type {110} and length G₁, form six pairs ±G. They shift the electron energy on the free-electron Fermi sphere of radius k_F in second order.

The vector n along the wavevector has components n1, n2, n3 on the cubic axes and squared length s2, which is 1 for a unit vector. The sum of the pairwise products of the squared components is q4. The squared projections of n on the six pair axes are v1 to v6, and vv is one such value for unit n. The parameter tt is (2k_F/G₁)².

One pair shifts the energy by −(tt/2)(V²/E_F)/(1 − tt·vv), where V is the magnitude of its potential coefficient and E_F the free-electron Fermi energy. A quadratic polynomial in vv, pmin, is compared with 1/(1 − tt·vv).
-/

open Real

namespace DirectionSumsAndAPairTerm

/-- The squared projections of a vector on the six {110} axes add up to twice its squared length. -/
theorem sum_sq_projections_on_110_axes (n1 n2 n3 s2 v1 v2 v3 v4 v5 v6 : ℝ) (es2 : s2 = n1 ^ 2 + n2 ^ 2 + n3 ^ 2)
    (ev1 : v1 = (n1 + n2) ^ 2 / 2) (ev2 : v2 = (n1 - n2) ^ 2 / 2)
    (ev3 : v3 = (n2 + n3) ^ 2 / 2) (ev4 : v4 = (n2 - n3) ^ 2 / 2)
    (ev5 : v5 = (n3 + n1) ^ 2 / 2) (ev6 : v6 = (n3 - n1) ^ 2 / 2) :
    v1 + v2 + v3 + v4 + v5 + v6 = 2 * s2 := by
  subst ev6 ev5 ev4 ev3 ev2 ev1 es2
  ring

/-- The fourth powers of the projections of a vector on the six {110} axes add up to s2² + q4. -/
theorem sum_fourth_power_projections_on_110_axes (n1 n2 n3 q4 s2 v1 v2 v3 v4 v5 v6 : ℝ)
    (eq4 : q4 = n1 ^ 2 * n2 ^ 2 + n2 ^ 2 * n3 ^ 2 + n3 ^ 2 * n1 ^ 2)
    (es2 : s2 = n1 ^ 2 + n2 ^ 2 + n3 ^ 2) (ev1 : v1 = (n1 + n2) ^ 2 / 2)
    (ev2 : v2 = (n1 - n2) ^ 2 / 2) (ev3 : v3 = (n2 + n3) ^ 2 / 2)
    (ev4 : v4 = (n2 - n3) ^ 2 / 2) (ev5 : v5 = (n3 + n1) ^ 2 / 2)
    (ev6 : v6 = (n3 - n1) ^ 2 / 2) :
    v1 ^ 2 + v2 ^ 2 + v3 ^ 2 + v4 ^ 2 + v5 ^ 2 + v6 ^ 2 = s2 ^ 2 + q4 := by
  subst ev6 ev5 ev4 ev3 ev2 ev1 es2 eq4
  ring

/-- For positive tt and vv and nonzero denominators, the pair term 1/(1 − tt·vv) minus the quadratic pmin equals tt³·vv·(vv − 1/2)² / ((1 − tt/2)²·(1 − tt·vv)). -/
theorem pair_term_sub_quadratic_eq (tt vv pmin : ℝ) (htt : 0 < tt) (hvv : 0 < vv) (hne : 1 - tt / 2 ≠ 0)
    (hne1 : (1 - tt / 2) ^ 2 ≠ 0) (hne2 : 1 - tt * vv ≠ 0)
    (hne3 : (1 - tt / 2) ^ 2 * (1 - tt * vv) ≠ 0)
    (epmin : pmin = 1 + tt * vv / (1 - tt / 2) + tt ^ 2 * vv * (vv - 1 / 2) / (1 - tt / 2) ^ 2) :
    1 / (1 - tt * vv) - pmin = tt ^ 3 * vv * (vv - 1 / 2) ^ 2 / ((1 - tt / 2) ^ 2 * (1 - tt * vv)) := by
  subst epmin
  grind

end DirectionSumsAndAPairTerm
